import Mathlib

/-!
# The 10-4 potential of a wall and the midplane of a slit pore

An O₂ molecule, treated as a single spherical site, lies between two parallel boron nitride sheets. Each sheet is modelled as a smooth plane of interaction sites with areal density n. A molecular site and a wall site at distance r have the energy 4e[(s/r)¹² − (s/r)⁶], so e is the well depth of this pair and s the distance at which its energy is zero. Integration over one sheet gives the 10-4 potential 2πnes²[(2/5)(s/z)¹⁰ − (s/z)⁴], where z is the distance from the centre of the molecule to the plane through the nuclei of the sheet. With the one-wall well depth D = (6/5)πnes², the potential becomes (5D/3)[(2/5)(s/z)¹⁰ − (s/z)⁴], and uz is its value at z. On the midplane of the slit, z is the same for both sheets and the total potential is 2uz.
-/

open Real

namespace ThePotentialOfAWallAnd

/-- At z = s, the 10-4 potential of one wall equals −(6/5)πnes². -/
theorem wall_potential_at_s_from_site_parameters (s n e : ℝ) (hs : 0 < s) (hn : 0 < n) (he : 0 < e) :
    2 * π * n * e * s ^ 2 * (2 / 5 * (s / s) ^ 10 - (s / s) ^ 4) = (-6) / 5 * π * n * e * s ^ 2 := by
  field_simp
  ring

/-- The derivative of the one-wall potential with respect to z is (20D/(3s))[(s/z)⁵ − (s/z)¹¹]. -/
theorem deriv_wall_potential (z s D : ℝ) (hz : 0 < z) (hs : 0 < s) (hD : 0 < D) :
    deriv (fun z ↦ 5 / 3 * D * (2 / 5 * (s / z) ^ 10 - (s / z) ^ 4)) z = 20 * D / (3 * s) * ((s / z) ^ 5 - (s / z) ^ 11) := by
  have hder : HasDerivAt (fun z ↦ 5 / 3 * D * (2 / 5 * (s / z) ^ 10 - (s / z) ^ 4)) _ z :=
    (((((hasDerivAt_const _ s).fun_div (hasDerivAt_id' _) (by positivity)).fun_pow 10).const_mul (2 / 5)).fun_sub (((hasDerivAt_const _ s).fun_div (hasDerivAt_id' _) (by positivity)).fun_pow 4)).const_mul (5 / 3 * D)
  rw [hder.deriv]
  grind

/-- The total potential on the midplane, at distance z from each sheet, can be factored as (10D/3)(s/z)⁴[(2/5)(s/z)⁶ − 1]. -/
theorem midplane_potential_factored (z s D uz : ℝ) (hz : 0 < z) (hs : 0 < s) (hD : 0 < D)
    (euz : uz = 5 / 3 * D * (2 / 5 * (s / z) ^ 10 - (s / z) ^ 4)) :
    2 * uz = 10 * D / 3 * (s / z) ^ 4 * (2 / 5 * (s / z) ^ 6 - 1) := by
  subst euz
  ring

end ThePotentialOfAWallAnd
